import Mathlib

/-!
# Coincidence-to-accidental ratio of a photon-pair source with dark counts

A source emits a Poissonian number of photon pairs, with mean μ per gate, towards two click detectors. The signal and idler arms have efficiencies ηs, ηi and dark probabilities ds, di per gate. Losses, dark events and different gates are independent.

The first theorem uses x = μηs and d = ds. The signal detector stays silent with probability Q = (1 − d)e⁻ˣ, and the signal factor 1/Q − 1 = (eˣ − 1 + d)/(1 − d) appears in the denominator of the exact ratio of true to accidental coincidences. To bound that ratio from above, this factor is compared with (x + d)(eˣ − 1)/x.

The second uses a = ds/ηs and b = di/ηi. For small click probabilities the ratio is R = μ/((μ + a)(μ + b)), whose maximum over μ satisfies ln Rmax = −2 ln(√a + √b).
-/

open Real

namespace CoincidenceToAccidentalRatioOfA

/-- For x > 0, d > 0 and d ≠ 1, the signal factor (eˣ − 1 + d)/(1 − d) minus (x + d)(eˣ − 1)/x equals d[x − (eˣ − 1)(1 − x − d)]/(x(1 − d)). -/
theorem signal_factor_sub_comparison_term (x d : ℝ) (hx : 0 < x) (hd : 0 < d) (hne : 1 - d ≠ 0) (hne1 : x * (1 - d) ≠ 0) :
    (exp x - 1 + d) / (1 - d) - (x + d) * (exp x - 1) / x = d * (x - (exp x - 1) * (1 - x - d)) / (x * (1 - d)) := by
  field_simp
  ring

/-- For positive dark-to-efficiency ratios a and b, −a times the derivative of ln Rmax = −2 ln(√a + √b) with respect to a, at fixed b, equals √a/(√a + √b). -/
theorem log_sensitivity_of_max_ratio_to_signal_arm (a b : ℝ) (ha : 0 < a) (hb : 0 < b) :
    (-a) * deriv (fun a ↦ (-2) * log (√a + √b)) a = √a / (√a + √b) := by
  have hder : HasDerivAt (fun a ↦ (-2) * log (√a + √b)) _ a :=
    ((((hasDerivAt_id' _).sqrt (by positivity)).add_const (√b)).log (by positivity)).const_mul (-2)
  rw [hder.deriv]
  grind

end CoincidenceToAccidentalRatioOfA
